import Mathlib

/-!
# Liquid junction potential: steps toward the Henderson equation and salt diffusion

Two electrolyte solutions meet in an electroneutral layer at zero current; each ion follows its own electrochemical potential gradient. The potential φ obeys (F/RT)dφ = −Σ(tᵢ/zᵢ)d(ln aᵢ) (transference numbers tᵢ, charge numbers zᵢ, activities aᵢ).

For a 1:1 salt, tq = t₊, la = d(ln√(a₊a₋)), lq = d(ln√(a₊/a₋)).

Elsewhere, activity coefficients and mobilities uᵢ are constant. With concentrations cᵢ linear in the mixing fraction s, Sa, Sb are S = Σ|zᵢ|uᵢcᵢ in solutions 1, 2, and Bq = Σsgn(zᵢ)uᵢ(cᵢ⁽²⁾−cᵢ⁽¹⁾). Cation mobilities are ua, ub; the anion's is ux. For one salt, zp = z₊, zm = |z₋|, and ca, cb are z₊c₊ in solutions 1, 2. The 1:1 salts AX, BX have concentrations pp, qq. In the flux theorems, ca is the local concentration c, grad = dc/dx, and Da, Db are the cation and anion diffusion coefficients. The theorems' variables are assumed positive.
-/

open Real

namespace LiquidJunctionPotentialStepsTowardThe

/-- For a 1:1 salt with t₋ = 1 − t₊, the expression −(t₊ d ln a₊ − t₋ d ln a₋) for (F/RT)dφ equals (t₋ − t₊) d ln a − d ln r, where a = √(a₊a₋) is the mean activity and r = √(a₊/a₋). -/
theorem potential_increment_in_terms_of_mean_activity (la lq tq : ℝ) (hla : 0 < la) (hlq : 0 < lq) (htq : 0 < tq) :
    -(tq * (la + lq) - (1 - tq) * (la - lq)) = (1 - tq - tq) * la - lq := by
  ring

/-- For a 1:1 salt at zero current, the increment of the anion's electrochemical potential in units of RT, d ln a₋ + (t₊ d ln a₊ − t₋ d ln a₋), equals 2t₊ d ln a, where a is the mean activity. The terms in the ratio of the single-ion activities cancel. -/
theorem anion_electrochemical_potential_increment (la lq tq : ℝ) (hla : 0 < la) (hlq : 0 < lq) (htq : 0 < tq) :
    la - lq + (tq * (la + lq) - (1 - tq) * (la - lq)) = 2 * tq * la := by
  ring

/-- For Sa ≠ Sb and nonzero S = Sa + s(Sb − Sa), the derivative of Bq/(Sb − Sa) · ln S with respect to the mixing fraction s is the Henderson integrand Bq/S. -/
theorem henderson_integrand_antiderivative (Sa Sb Bq s : ℝ) (hSa : 0 < Sa) (hSb : 0 < Sb) (hBq : 0 < Bq) (hs : 0 < s)
    (hne : Sb - Sa ≠ 0) (hne1 : Sa + s * (Sb - Sa) ≠ 0) :
    deriv (fun s ↦ Bq / (Sb - Sa) * log (Sa + s * (Sb - Sa))) s = Bq / (Sa + s * (Sb - Sa)) := by
  have hder : HasDerivAt (fun s ↦ Bq / (Sb - Sa) * log (Sa + s * (Sb - Sa))) _ s :=
    ((((hasDerivAt_id' _).mul_const (Sb - Sa)).const_add Sa).log hne1).const_mul (Bq / (Sb - Sa))
  rw [hder.deriv]
  field_simp

/-- For a single salt with Sa ≠ Sb, the Henderson prefactor −Bq/(Sb − Sa), written out in mobilities and concentrations, equals t₋/|z₋| − t₊/z₊, where t₊ = ua/(ua + ux) and t₋ = ux/(ua + ux). -/
theorem henderson_prefactor_for_single_salt (ua ux ca cb zp zm : ℝ) (hua : 0 < ua) (hux : 0 < ux) (hca : 0 < ca) (hcb : 0 < cb)
    (hzp : 0 < zp) (hzm : 0 < zm)
    (hne : zp * ua * (cb - ca) / zp + zm * ux * (cb - ca) / zm ≠ 0) :
    (-(ua * (cb - ca) / zp - ux * (cb - ca) / zm)) / (zp * ua * (cb - ca) / zp + zm * ux * (cb - ca) / zm) = ux / (ua + ux) / zm - ua / (ua + ux) / zp := by
  grind

/-- For two 1:1 salts AX and BX with a common anion, let S = (ua + ux)pp + (ub + ux)qq, and let P = (ua − ux)/S and Q = (ub − ux)/S be the coefficients of d(pp) and d(qq) in −(F/RT)dφ. Then ∂P/∂qq − ∂Q/∂pp = 2ux(ub − ua)/S². -/
theorem two_salt_cross_derivative_difference (ua ub ux pp qq : ℝ) (hua : 0 < ua) (hub : 0 < ub) (hux : 0 < ux) (hpp : 0 < pp)
    (hqq : 0 < qq) :
    deriv (fun qq ↦ (ua - ux) / ((ua + ux) * pp + (ub + ux) * qq)) qq - deriv (fun pp ↦ (ub - ux) / ((ua + ux) * pp + (ub + ux) * qq)) pp = 2 * ux * (ub - ua) / ((ua + ux) * pp + (ub + ux) * qq) ^ 2 := by
  have hder1 : HasDerivAt (fun qq ↦ (ua - ux) / ((ua + ux) * pp + (ub + ux) * qq)) _ qq :=
    (hasDerivAt_const _ (ua - ux)).fun_div (((hasDerivAt_id' _).const_mul (ub + ux)).const_add ((ua + ux) * pp)) (by positivity)
  have hder2 : HasDerivAt (fun pp ↦ (ub - ux) / ((ua + ux) * pp + (ub + ux) * qq)) _ pp :=
    (hasDerivAt_const _ (ub - ux)).fun_div (((hasDerivAt_id' _).const_mul (ua + ux)).add_const ((ub + ux) * qq)) (by positivity)
  rw [hder1.deriv, hder2.deriv]
  ring

/-- For a 1:1 salt with the zero-current potential gradient (F/RT)dφ/dx = (Db − Da)/(Da + Db) · (dc/dx)/c inserted, the cation's flux from diffusion and migration equals −D dc/dx, with D = 2·Da·Db/(Da + Db). -/
theorem cation_flux_with_common_diffusion_coefficient (ca grad Da Db : ℝ) (hca : 0 < ca) (hgrad : 0 < grad) (hDa : 0 < Da) (hDb : 0 < Db) :
    (-Da) * (grad + ca * (Db - Da) / (Da + Db) * grad / ca) = (-2) * Da * Db / (Da + Db) * grad := by
  field_simp
  ring

/-- For a 1:1 salt with the zero-current potential gradient inserted, the anion's flux from diffusion and migration equals −D dc/dx, with the same coefficient D = 2·Da·Db/(Da + Db) as for the cation. -/
theorem anion_flux_with_common_diffusion_coefficient (ca grad Da Db : ℝ) (hca : 0 < ca) (hgrad : 0 < grad) (hDa : 0 < Da) (hDb : 0 < Db) :
    (-Db) * (grad - ca * (Db - Da) / (Da + Db) * grad / ca) = (-2) * Da * Db / (Da + Db) * grad := by
  field_simp
  ring

end LiquidJunctionPotentialStepsTowardThe
